import Mathlib

/-!
# Eckart frame and a model potential for a symmetric triatomic molecule

A symmetric bent molecule such as H₂O is described in the Eckart frame by mass-weighted Jacobi vectors ρ₁, ρ₂, with in-plane reference values (s0 cos chi, 0) and (0, s0 sin chi). Here s0 is the reference triangle's mass-weighted size, and the angle chi fixes its shape. In the coordinates s (scaling), v (isosceles deformation) and w (skew), ρ₁ has components r1x = s cos chi − v sin chi and r1y = −w sin chi; ρ₂ has x component r2x = −w cos chi.

The moment of inertia about the reference bisector is I_yy = r1x² + r2x². The parameter t scales the displacement (s − s0, v, w). Watson's Hamiltonian uses I″, the reference inertia tensor plus half its linear part.

A planar model assumes the potential om²(s − s0²/s)²/8, with angular frequency om at its minimum. The last theorem writes y for s.
-/

open Real

namespace EckartFrameAndAModelPotential

/-- For positive w and chi, the components r1y = −w sin chi and r2x = −w cos chi satisfy cos chi · r1y = sin chi · r2x, the in-plane rotational Eckart condition divided by s0. -/
theorem skew_displacement_satisfies_eckart_condition (w chi r1y r2x : ℝ) (hw : 0 < w) (hchi : 0 < chi) (er1y : r1y = (-w) * sin chi)
    (er2x : r2x = (-w) * cos chi) :
    cos chi * r1y = sin chi * r2x := by
  subst er2x er1y
  ring

/-- For positive s, v, w, chi and s0, the reference value of I_yy plus half its derivative with respect to t at t = 0, which is I″_yy, equals s0 cos chi · r1x. -/
theorem reference_inertia_yy_plus_half_linear_part (s v w chi s0 r1x : ℝ) (hs : 0 < s) (hv : 0 < v) (hw : 0 < w) (hchi : 0 < chi)
    (hs0 : 0 < s0) (er1x : r1x = s * cos chi - v * sin chi) :
    ((s0 + 0 * (s - s0)) * cos chi - 0 * v * sin chi) ^ 2 + ((-(0 * w)) * cos chi) ^ 2 + deriv (fun t ↦ ((s0 + t * (s - s0)) * cos chi - t * v * sin chi) ^ 2 + ((-(t * w)) * cos chi) ^ 2) 0 / 2 = s0 * cos chi * r1x := by
  subst er1x
  have hder : HasDerivAt (fun t ↦ ((s0 + t * (s - s0)) * cos chi - t * v * sin chi) ^ 2 + ((-(t * w)) * cos chi) ^ 2) _ 0 :=
    ((((((hasDerivAt_id' _).mul_const (s - s0)).const_add s0).mul_const (cos chi)).fun_sub (((hasDerivAt_id' _).mul_const v).mul_const (sin chi))).fun_pow 2).fun_add ((((hasDerivAt_id' _).mul_const w).fun_neg.mul_const (cos chi)).fun_pow 2)
  rw [hder.deriv]
  ring

/-- For positive s0, om and y, the model potential om²(y − s0²/y)²/8 equals the harmonic term om²y²/8 plus the inverse-square term (om·s0²/2)²/(2y²) minus the constant om²s0²/4. -/
theorem scaling_potential_eq_harmonic_plus_inverse_square_minus_constant (s0 om y : ℝ) (hs0 : 0 < s0) (hom : 0 < om) (hy : 0 < y) :
    om ^ 2 * (y - s0 ^ 2 / y) ^ 2 / 8 = om ^ 2 * y ^ 2 / 8 + (om * s0 ^ 2 / 2) ^ 2 / (2 * y ^ 2) - om * (om * s0 ^ 2 / 2) / 2 := by
  field_simp
  ring

end EckartFrameAndAModelPotential
